import Mathlib

/-!
# Barriers for a spring-driven tip on a periodic surface

A tip is pulled by a spring over a surface whose energy varies as a cosine with period b. UU is the barrier between neighbouring wells without load, and P is the lateral force at which a well disappears; for the cosine, the barrier without load equals bP/π.

Under a constant force F just below P, the barrier is approximately (2√2/3)(bP/π)(1 − F/P)^(3/2). It can also be written as (P − F)^(3/2)/β, with β = 3π√P/(2√2 b).

For the jump driven by the spring, kk is the spring stiffness and d is the position of the spring's support minus that of the saddle. The wells and the saddle are kept at their positions without load, so the well that the tip leaves lies b/2 behind the saddle.
-/

open Real

namespace BarriersForASpringDrivenTip

/-- The coefficient (2√2/3)(bP/π) of the 3/2-power barrier law equals P^(3/2)/β, with β = 3π√P/(2√2 b). -/
theorem barrier_prefactor_eq_critical_force_form (P b : ℝ) (hP : 0 < P) (hb : 0 < b) :
    2 * √2 / 3 * (b * P / π) = (√P) ^ 3 / (3 * π * √P / (2 * √2 * b)) := by
  grind

/-- The barrier without load, plus the spring energy at the saddle and minus that at the well behind it, equals UU − kk b²/8 − kk b d/2. -/
theorem forward_barrier_with_spring_energy (b d kk UU : ℝ) (hb : 0 < b) (hd : 0 < d) (hkk : 0 < kk) (hUU : 0 < UU) :
    UU + kk * d ^ 2 / 2 - kk * (d + b / 2) ^ 2 / 2 = UU - kk * b ^ 2 / 8 - kk * b * d / 2 := by
  ring

end BarriersForASpringDrivenTip
